import Mathlib

/-!
# One SHAKE step for a C–H bond: linearised correction and angle sensitivity of the rotation rate

A C–H bond of methane is constrained to length d and advanced by one velocity Verlet step Δt. Initially the bond vector is r₀, of length d, and the relative velocity is perpendicular to it, with magnitude ωd. The unconstrained new vector r′ has components Ps·d along r₀ and Ss·d across it, where Ss = ωΔt; both are assumed positive. SHAKE corrects it to r′ + z r₀, where z is the constraint multiplier divided by the reduced mass. Restoring the length d requires (Ps + z)² + Ss² − 1 = 0.

The variable t is the angle, in radians, between r₀ and the corrected bond. The correction leaves the perpendicular component unchanged, so ω = (sin t)/Δt. With Δt error-free, the first-order relative error of ω is the derivative of log(sin t) with respect to t, times the error of t.
-/

open Real

namespace OneShakeStepForAC

/-- Linearising the constraint function (Ps + z)² + Ss² − 1 in z at z = 0 gives a root, minus the function's value divided by its slope there, equal to (1 − Ps² − Ss²)/(2 Ps). -/
theorem linearised_shake_correction (Ps Ss : ℝ) (hPs : 0 < Ps) (hSs : 0 < Ss)
    (hne : deriv (fun z ↦ (Ps + z) ^ 2 + Ss ^ 2 - 1) 0 ≠ 0) :
    (-((Ps + 0) ^ 2 + Ss ^ 2 - 1)) / deriv (fun z ↦ (Ps + z) ^ 2 + Ss ^ 2 - 1) 0 = (1 - Ps ^ 2 - Ss ^ 2) / (2 * Ps) := by
  have hder : HasDerivAt (fun z ↦ (Ps + z) ^ 2 + Ss ^ 2 - 1) _ 0 :=
    ((((hasDerivAt_id' _).const_add Ps).fun_pow 2).add_const (Ss ^ 2)).sub_const 1
  rw [hder.deriv]
  ring

/-- For a positive angle t with sin t ≠ 0, the derivative of log(sin t) with respect to t is cos t / sin t. -/
theorem deriv_log_sin_angle_eq_cot (t : ℝ) (ht : 0 < t) (hne : sin t ≠ 0) :
    deriv (fun t ↦ log (sin t)) t = cos t / sin t := by
  have hder : HasDerivAt (fun t ↦ log (sin t)) _ t :=
    (hasDerivAt_id' _).sin.log hne
  rw [hder.deriv]
  ring

end OneShakeStepForAC
